import Mathlib

/-!
# Mobile defects under a pulsed beam: periodic state and decay with pairing

A pulsed beam generates mobile defects in GaN at the constant rate G per volume during each pulse and none in the pauses. The defects anneal with the constant lifetime τ. Concentrations are in units of Gτ.

The first three theorems concern the periodic state, with losses through pairing left out. Here x and y are the durations of pulse and pause divided by τ, a = exp(−x) and b = exp(−y). The concentration at the end of a pulse is p, q is the distance below the plateau value 1 at the start of a pulse, and Qf is the rise in concentration over a pulse.

The last theorem concerns a pause with pairing included. Pairs form at the rate KC² per volume, where C is the concentration, and each takes two defects. Here s is the time since the pause began divided by τ, w the concentration at its start, ud that at s, and ep = 2KGτ².
-/

open Real

namespace MobileDefectsUnderAPulsedBeam

/-- In the periodic state, the distance from the plateau at the start of a pulse, reduced by the factor a, is the distance from the plateau at its end. -/
theorem pulse_carries_start_value_to_end_value (x y a b p q : ℝ) (hx : 0 < x) (hy : 0 < y) (hne : 1 - a * b ≠ 0) (ea : a = exp (-x))
    (eb : b = exp (-y)) (ep : p = (1 - a) / (1 - a * b)) (eq : q = (1 - b) / (1 - a * b)) :
    1 - q * a = p := by
  subst eq ep eb ea
  grind

/-- In the periodic state, the concentration at the start of a pulse is the concentration at the end of a pulse multiplied by the decay factor b of the pause. -/
theorem start_value_eq_end_value_decayed_over_pause (x y b a p q : ℝ) (hx : 0 < x) (hy : 0 < y) (hne : 1 - a * b ≠ 0) (eb : b = exp (-y))
    (ea : a = exp (-x)) (ep : p = (1 - a) / (1 - a * b)) (eq : q = (1 - b) / (1 - a * b)) :
    1 - q = b * p := by
  subst eq ep ea eb
  grind

/-- The concentration at the end of a pulse minus that at its start equals (1 − a)(1 − b)/(1 − ab), in units of Gτ. -/
theorem concentration_swing_of_periodic_state (x y a b Qf p : ℝ) (hx : 0 < x) (hy : 0 < y) (hne : 1 - a * b ≠ 0) (ea : a = exp (-x))
    (eb : b = exp (-y)) (eQf : Qf = (1 - a) * (1 - b) / (1 - a * b))
    (ep : p = (1 - a) / (1 - a * b)) :
    p - b * p = Qf := by
  subst ep eQf eb ea
  ring

/-- During a pause, the given expression for the concentration satisfies the rate equation with a linear loss by annealing and a quadratic loss by pairing. -/
theorem pause_solution_satisfies_balance_with_pairing (s w ep ud : ℝ) (hs : 0 < s) (hw : 0 < w) (hep : 0 < ep)
    (hne : 1 + ep * w * (1 - exp (-s)) ≠ 0)
    (eud : ud = w * exp (-s) / (1 + ep * w * (1 - exp (-s)))) :
    deriv (fun s ↦ w * exp (-s) / (1 + ep * w * (1 - exp (-s)))) s = (-ud) - ep * ud ^ 2 := by
  subst eud
  have hder : HasDerivAt (fun s ↦ w * exp (-s) / (1 + ep * w * (1 - exp (-s)))) _ s :=
    ((hasDerivAt_id' _).fun_neg.exp.const_mul w).fun_div ((((hasDerivAt_id' _).fun_neg.exp.const_sub 1).const_mul (ep * w)).const_add 1) hne
  rw [hder.deriv]
  field_simp

end MobileDefectsUnderAPulsedBeam
